import Mathlib

/-!
# Carrier transport and stimulated emission in a quantum-well laser

Carriers diffuse through a confinement layer of thickness L to a quantum well, which captures them with velocity vc. D is the ambipolar diffusion coefficient. Small perturbations vary as exp(s·t), with s real and positive here, and q = √(s/D). With escape from the well switched off, ratio is the flux amplitude entering the layer divided by that captured at the well.

In the well, N is the carrier density, Ntr the density at which the gain vanishes, a the slope of the linear gain, v the group velocity, S the photon density and ep the gain-compression coefficient; u = v·a·S/(1 + ep·S).

For the exchange with the well, the layer is treated as one reservoir. Its carriers reach the well in mean time ts, and well carriers escape into it in mean time te. The transport factor is chis = 1 + (ts/te)/(1 + s·ts), and chi = 1 + ts/te is its value at s = 0.
-/

open Real

namespace CarrierTransportAndStimulatedEmissionIn

/-- For the density profile cosh(qx) + (vc/(Dq)) sinh(qx), the diffusive flux at the injecting edge x = L, divided by the captured flux vc, is cosh(qL) + (Dq/vc) sinh(qL). -/
theorem flux_ratio_across_confinement_layer (q L D vc ratio : ℝ) (hq : 0 < q) (hL : 0 < L) (hD : 0 < D) (hvc : 0 < vc)
    (eratio : ratio = cosh (q * L) + D * q / vc * sinh (q * L)) :
    D * deriv (fun x ↦ cosh (q * x) + vc / (D * q) * sinh (q * x)) L / vc = ratio := by
  subst eratio
  have hder : HasDerivAt (fun x ↦ cosh (q * x) + vc / (D * q) * sinh (q * x)) _ L :=
    ((hasDerivAt_id' _).const_mul q).cosh.fun_add (((hasDerivAt_id' _).const_mul q).sinh.const_mul (vc / (D * q)))
  rw [hder.deriv]
  field_simp
  ring

/-- The derivative of the stimulated emission rate v·a·(N − Ntr)·S/(1 + ep·S) with respect to the carrier density N is u. -/
theorem deriv_stimulated_rate_wrt_carrier_density (v a S ep N Ntr u : ℝ) (hv : 0 < v) (ha : 0 < a) (hS : 0 < S) (hep : 0 < ep) (hN : 0 < N)
    (hNtr : 0 < Ntr) (eu : u = v * a * S / (1 + ep * S)) :
    deriv (fun N ↦ v * a * (N - Ntr) * S / (1 + ep * S)) N = u := by
  subst eu
  have hder : HasDerivAt (fun N ↦ v * a * (N - Ntr) * S / (1 + ep * S)) _ N :=
    ((((hasDerivAt_id' _).sub_const Ntr).const_mul (v * a)).mul_const S).div_const (1 + ep * S)
  rw [hder.deriv]
  ring

/-- The product of s and the transport factor chis equals its quasi-static form s·chi minus the correction s²·ts²/(te·(1 + s·ts)). -/
theorem transport_factor_eq_quasistatic_sub_correction (s ts te chi chis : ℝ) (hs : 0 < s) (hts : 0 < ts) (hte : 0 < te)
    (echi : chi = 1 + ts / te) (echis : chis = 1 + ts / te / (1 + s * ts)) :
    s * chis = s * chi - s ^ 2 * ts ^ 2 / (te * (1 + s * ts)) := by
  subst echis echi
  field_simp
  ring

/-- The coefficient ts²/(chi·te), which multiplies the squared angular frequency in the leading extra damping beyond the quasi-static form, equals ts·(chi − 1)/chi. -/
theorem extra_damping_coefficient_eq (ts te chi : ℝ) (hts : 0 < ts) (hte : 0 < te) (echi : chi = 1 + ts / te) :
    ts ^ 2 / (chi * te) = ts * (chi - 1) / chi := by
  subst echi
  field_simp
  ring

end CarrierTransportAndStimulatedEmissionIn
